import Mathlib

/-!
# Phosphorus diffusion in silicon with interstitials and vacancies out of equilibrium

Phosphorus in silicon diffuses through interstitials and vacancies, each contribution being proportional to the concentration of its defect. Concentrations and the phosphorus diffusivity are taken relative to their values at point-defect equilibrium.

In the first theorem, a and b are the relative interstitial and vacancy concentrations and f is the interstitial share of phosphorus diffusion at equilibrium, so the relative diffusivity is f·a + (1 − f)·b. In the second, g is the vacancy share at equilibrium and q a given relative diffusivity.

In the third, a half-space starts at equilibrium, and its surface holds the relative vacancy concentration at b and that of interstitials at 1/b. Both defects diffuse with the same constant diffusivity d, without bulk generation or recombination. Here u = erfc(x/ℓ), with depth x, time t and ℓ = 2√(d·t).
-/

open Real

namespace PhosphorusDiffusionInSiliconWithInterstitials

/-- The square of the relative diffusivity, minus four times the product of the interstitial and vacancy contributions, equals the square of the difference between these contributions. -/
theorem diffusivity_sq_sub_four_mul_contributions_eq_sq_difference (a b f : ℝ) (ha : 0 < a) (hb : 0 < b) (hf : 0 < f) :
    (f * a + (1 - f) * b) ^ 2 - 4 * a * b * f * (1 - f) = (f * a - (1 - f) * b) ^ 2 := by
  ring

/-- With vacancies at their equilibrium concentration and a relative interstitial concentration of (q − g)/(1 − g), the relative phosphorus diffusivity is q. -/
theorem diffusivity_reproduced_with_equilibrium_vacancies (g q : ℝ) (hg : 0 < g) (hq : 0 < q) (hne : 1 - g ≠ 0) :
    (1 - g) * ((q - g) / (1 - g)) + g = q := by
  field_simp
  ring

/-- The product of the relative vacancy and interstitial concentrations at a given depth and time equals 1 + (b − 1)²/b · u · (1 − u). -/
theorem defect_product_for_equal_diffusion_lengths (b u : ℝ) (hb : 0 < b) (hu : 0 < u) :
    (1 + (b - 1) * u) * (1 - (1 - 1 / b) * u) = 1 + (b - 1) ^ 2 / b * u * (1 - u) := by
  field_simp
  ring

end PhosphorusDiffusionInSiliconWithInterstitials
